import Mathlib

/-!
# Two electrons near triple coalescence: algebraic steps of the Fock expansion

Two electrons move around a fixed point charge Zs > 0, in atomic units. Their singlet S wave function, normalised to 1 at triple coalescence, is expanded in powers of the hyperradius rho = √(r1² + r2²) and its logarithm. Here r1, r2 are the electrons' distances from the charge, u is their separation, and x is the cosine of the angle between their position vectors. En is the energy, Vp the Coulomb potential, and f1 the first-order term of the wave function. The Schrödinger equation sets the six-dimensional Laplacian of the second-order term equal to the source 2·Vp·f1 − 2·En. SS is this source's explicit form, with AA = r1/r2 + r2/r1 and BB = u(1/r1 + 1/r2) + 2(r1 + r2)/u. The coefficient of r1·r2·x·ln(rho²) is Zs times the hyperspherical average of YW, where Y = r1·r2·x/rho² and W = (r1 + r2)(1 − x)/u.
-/

open Real

namespace TwoElectronsNearTripleCoalescenceAlgebraic

/-- With Vp = −Zs/r1 − Zs/r2 + 1/u and f1 = −Zs(r1 + r2) + u/2, the second-order source 2·Vp·f1 − 2·En equals SS = 4Zs² + 1 − 2En + 2Zs²·AA − Zs·BB. The identity is stated for positive distances, Zs and En. -/
theorem second_order_source_explicit_form (r1 r2 u Zs En AA BB SS Vp f1 : ℝ) (hr1 : 0 < r1) (hr2 : 0 < r2) (hu : 0 < u)
    (hZs : 0 < Zs) (hEn : 0 < En) (eAA : AA = r1 / r2 + r2 / r1)
    (eBB : BB = u * (1 / r1 + 1 / r2) + 2 * (r1 + r2) / u)
    (eSS : SS = 4 * Zs ^ 2 + 1 - 2 * En + 2 * Zs ^ 2 * AA - Zs * BB)
    (eVp : Vp = (-Zs) / r1 - Zs / r2 + 1 / u) (ef1 : f1 = (-Zs) * (r1 + r2) + u / 2) :
    2 * Vp * f1 - 2 * En = SS := by
  subst ef1 eVp eSS eBB eAA
  field_simp
  ring

/-- The squared electron separation, written by the law of cosines as r1² + r2² − 2·r1·r2·x, equals (r1 + r2)²(1 − x)/2 + (r1 − r2)²(1 + x)/2. -/
theorem squared_separation_in_sum_and_difference_of_radii (r1 r2 x : ℝ) (hr1 : 0 < r1) (hr2 : 0 < r2) :
    r1 ^ 2 + r2 ^ 2 - 2 * r1 * r2 * x = (r1 + r2) ^ 2 * (1 - x) / 2 + (r1 - r2) ^ 2 * (1 + x) / 2 := by
  ring

/-- For positive r1 and r2, the product of r1³r2³(r1 + r2) and −1/(3r1) + r2/(3r1²) − 2r2²/(15r1³) equals (−r1³r2³ + (3/5)r1·r2⁵ − (2/5)r2⁶)/3. At rho = 1 and r2 < r1 this product is, up to a constant factor, the hyperangular integrand of the average of YW, with its second factor taken as given for the mean of x(1 − x)/u over x. -/
theorem overlap_integrand_polynomial_form (r1 r2 : ℝ) (hr1 : 0 < r1) (hr2 : 0 < r2) :
    r2 ^ 3 * r1 ^ 3 * (r1 + r2) * ((-1) / (3 * r1) + r2 / (3 * r1 ^ 2) - 2 * r2 ^ 2 / (15 * r1 ^ 3)) = ((-r2 ^ 3) * r1 ^ 3 + 3 * r2 ^ 5 * r1 / 5 - 2 * r2 ^ 6 / 5) / 3 := by
  field_simp
  ring

/-- For electrons at equal distances on opposite sides of the charge, r1 = r2 = rho/√2 and u = √2·rho, the first-order term −Zs(r1 + r2) + u/2 equals −(2Zs − 1)·rho/√2. -/
theorem first_order_term_for_opposite_equidistant_electrons (Zs rho : ℝ) (hZs : 0 < Zs) (hrho : 0 < rho) :
    (-Zs) * (rho / √2 + rho / √2) + √2 * rho / 2 = (-(2 * Zs - 1)) * rho / √2 := by
  field_simp
  rw [Real.sq_sqrt (by positivity)]
  ring

end TwoElectronsNearTripleCoalescenceAlgebraic
